import Mathlib

/-!
# Spin and electron count from the photoemission lines of a d shell

Photoemission removes one electron from a d shell with n electrons and total spin s. Spin–orbit coupling and the crystal field are left out, and all lines share one one-electron factor. A weight is a line area divided by this factor. Ip and Im are the summed weights of the final states with spin s + 1/2 and s − 1/2, as given by the spin sum rule.

In the inverse problem, a and b are the measured weights of the higher-spin and lower-spin groups, found by comparison with the area of a reference line. Sab is the spin inferred from them, and Dab stands for 4·Sab + 2 + a − b. The factor t multiplies the reference area, which turns the weights into a/t and b/t.

For a spectrum of three lines, x, y and z are the line areas, and fx is the first line's share of the total area.
-/

open Real

namespace SpinAndElectronCountFromThe

/-- The weights of the higher-spin and lower-spin final states add up to the number of electrons in the shell. -/
theorem group_weights_add_to_electron_count (n s Im Ip : ℝ) (hn : 0 < n) (hs : 0 < s) (eIm : Im = s * (n + 2 * s + 2) / (2 * s + 1))
    (eIp : Ip = (n - 2 * s) * (s + 1) / (2 * s + 1)) :
    Ip + Im = n := by
  subst eIp eIm
  field_simp
  ring

/-- Multiply each group weight by S′(S′ + 1), where S′ is the spin of its final states. The two products add up to (n − 2)s(s + 1) + 3n/4. -/
theorem group_weights_satisfy_spin_square_sum_rule (n s Im Ip : ℝ) (hn : 0 < n) (hs : 0 < s) (eIm : Im = s * (n + 2 * s + 2) / (2 * s + 1))
    (eIp : Ip = (n - 2 * s) * (s + 1) / (2 * s + 1)) :
    (s + 1 / 2) * (s + 3 / 2) * Ip + (s - 1 / 2) * (s + 1 / 2) * Im = (n - 2) * s * (s + 1) + 3 * n / 4 := by
  subst eIp eIm
  field_simp
  ring

/-- The derivative of the inferred spin with respect to the higher-spin weight a, at fixed b, is −Sab/Dab. -/
theorem deriv_inferred_spin_wrt_higher_spin_weight (a b Sab Dab : ℝ) (ha : 0 < a) (hb : 0 < b) (hne : Dab ≠ 0)
    (eSab : Sab = (b - a - 2 + √((b - a - 2) ^ 2 + 8 * b)) / 4)
    (eDab : Dab = 4 * Sab + 2 + a - b) :
    deriv (fun a ↦ (b - a - 2 + √((b - a - 2) ^ 2 + 8 * b)) / 4) a = (-Sab) / Dab := by
  subst eDab eSab
  have hder : HasDerivAt (fun a ↦ (b - a - 2 + √((b - a - 2) ^ 2 + 8 * b)) / 4) _ a :=
    ((((hasDerivAt_id' _).const_sub b).sub_const 2).fun_add ((((((hasDerivAt_id' _).const_sub b).sub_const 2).fun_pow 2).add_const (8 * b)).sqrt (by positivity))).div_const 4
  rw [hder.deriv]
  grind

/-- The derivative of the inferred spin with respect to the lower-spin weight b, at fixed a, is (Sab + 1)/Dab. -/
theorem deriv_inferred_spin_wrt_lower_spin_weight (a b Sab Dab : ℝ) (ha : 0 < a) (hb : 0 < b) (hne : Dab ≠ 0)
    (eSab : Sab = (b - a - 2 + √((b - a - 2) ^ 2 + 8 * b)) / 4)
    (eDab : Dab = 4 * Sab + 2 + a - b) :
    deriv (fun b ↦ (b - a - 2 + √((b - a - 2) ^ 2 + 8 * b)) / 4) b = (Sab + 1) / Dab := by
  subst eDab eSab
  have hder : HasDerivAt (fun b ↦ (b - a - 2 + √((b - a - 2) ^ 2 + 8 * b)) / 4) _ b :=
    ((((hasDerivAt_id' _).sub_const a).sub_const 2).fun_add ((((((hasDerivAt_id' _).sub_const a).sub_const 2).fun_pow 2).fun_add ((hasDerivAt_id' _).const_mul 8)).sqrt (by positivity))).div_const 4
  rw [hder.deriv]
  grind

/-- With the sum-rule weights, the denominator 4s + 2 + Ip − Im equals 2s + 1 + (n + 1)/(2s + 1). -/
theorem spin_response_denominator_from_n_and_s (n s Im Ip : ℝ) (hn : 0 < n) (hs : 0 < s) (eIm : Im = s * (n + 2 * s + 2) / (2 * s + 1))
    (eIp : Ip = (n - 2 * s) * (s + 1) / (2 * s + 1)) :
    4 * s + 2 + Ip - Im = 2 * s + 1 + (n + 1) / (2 * s + 1) := by
  subst eIp eIm
  field_simp
  ring

/-- The combination (s + 1)Im − s·Ip of the group weights equals 2s(s + 1), whatever the number of electrons. -/
theorem weight_combination_depends_on_spin_alone (n s Im Ip : ℝ) (hn : 0 < n) (hs : 0 < s) (eIm : Im = s * (n + 2 * s + 2) / (2 * s + 1))
    (eIp : Ip = (n - 2 * s) * (s + 1) / (2 * s + 1)) :
    (s + 1) * Im - s * Ip = 2 * s * (s + 1) := by
  subst eIp eIm
  field_simp
  ring

/-- The derivative of the inferred spin with respect to the factor t on the reference area, taken at t = 1, is −2·Sab(Sab + 1)/Dab. -/
theorem deriv_inferred_spin_wrt_reference_factor (a b Sab Dab : ℝ) (ha : 0 < a) (hb : 0 < b) (hne : Dab ≠ 0)
    (eSab : Sab = (b - a - 2 + √((b - a - 2) ^ 2 + 8 * b)) / 4)
    (eDab : Dab = 4 * Sab + 2 + a - b) :
    deriv (fun t ↦ (b / t - a / t - 2 + √((b / t - a / t - 2) ^ 2 + 8 * b / t)) / 4) 1 = (-2) * Sab * (Sab + 1) / Dab := by
  subst eDab eSab
  have hder : HasDerivAt (fun t ↦ (b / t - a / t - 2 + √((b / t - a / t - 2) ^ 2 + 8 * b / t)) / 4) _ 1 :=
    (((((hasDerivAt_const _ b).fun_div (hasDerivAt_id' _) (by positivity)).fun_sub ((hasDerivAt_const _ a).fun_div (hasDerivAt_id' _) (by positivity))).sub_const 2).fun_add (((((((hasDerivAt_const _ b).fun_div (hasDerivAt_id' _) (by positivity)).fun_sub ((hasDerivAt_const _ a).fun_div (hasDerivAt_id' _) (by positivity))).sub_const 2).fun_pow 2).fun_add ((hasDerivAt_const _ (8 * b)).fun_div (hasDerivAt_id' _) (by positivity))).sqrt (by positivity))).div_const 4
  rw [hder.deriv]
  grind

/-- The squared responses of the first line's share to relative changes in each of the three areas add up to fx² times a bracket. The bracket is 1 − 2fx plus the sum of the squared shares of all three lines. -/
theorem sum_sq_responses_of_line_share (x y z fx : ℝ) (hx : 0 < x) (hy : 0 < y) (hz : 0 < z) (efx : fx = x / (x + y + z)) :
    (x * deriv (fun x ↦ x / (x + y + z)) x) ^ 2 + (y * deriv (fun y ↦ x / (x + y + z)) y) ^ 2 + (z * deriv (fun z ↦ x / (x + y + z)) z) ^ 2 = fx ^ 2 * (1 - 2 * fx + (x ^ 2 + y ^ 2 + z ^ 2) / (x + y + z) ^ 2) := by
  subst efx
  have hder1 : HasDerivAt (fun x ↦ x / (x + y + z)) _ x :=
    (hasDerivAt_id' _).fun_div (((hasDerivAt_id' _).add_const y).add_const z) (by positivity)
  have hder2 : HasDerivAt (fun y ↦ x / (x + y + z)) _ y :=
    (hasDerivAt_const _ x).fun_div (((hasDerivAt_id' _).const_add x).add_const z) (by positivity)
  have hder3 : HasDerivAt (fun z ↦ x / (x + y + z)) _ z :=
    (hasDerivAt_const _ x).fun_div ((hasDerivAt_id' _).const_add (x + y)) (by positivity)
  rw [hder1.deriv, hder2.deriv, hder3.deriv]
  field_simp
  ring

end SpinAndElectronCountFromThe
